import Mathlib

/-!
# Algebraic steps in the second-order energy of a spin-polarized dilute Fermi gas

A uniform zero-temperature gas of fermions of mass Ms has two spin states; only unlike spins interact, through a contact potential. Its energy is expanded to second order in the coupling. Here hb is ħ, kf the unpolarized Fermi wave number, εF = hb²·kf²/(2Ms), and m = (n↑−n↓)/n the polarization.

In three dimensions the total density is n = kf³/(3π²) and the coupling is g = 4π·hb²·aa/Ms, with scattering length aa; t is the difference of the two Fermi wave numbers divided by their sum. In two dimensions n = kf²/(2π), gg is the bare coupling, and γ₀ = gg·Ms/(2π·hb²).

When a pair scatters, k is the magnitude of the wave-vector transfer to the ↑ fermion; z and y are the components along it of the final ↑ and initial ↓ wave vectors. Values of integrals are taken as given.
-/

open Real

namespace AlgebraicStepsInTheSecondOrder

/-- In three dimensions the first-order interaction energy per particle, g·n·(1−m²)/4, equals 2·kf·aa·(1−m²)/(3π) in units of εF. -/
theorem first_order_energy_per_particle_3d (hb Ms kf aa m : ℝ) (hhb : 0 < hb) (hMs : 0 < Ms) (hkf : 0 < kf) (haa : 0 < aa)
    (hm : 0 < m) :
    4 * π * hb ^ 2 * aa / Ms * (kf ^ 3 / (3 * π ^ 2)) * (1 - m ^ 2) / 4 / (hb ^ 2 * kf ^ 2 / (2 * Ms)) = 2 * kf * aa * (1 - m ^ 2) / (3 * π) := by
  field_simp

/-- When the wave-vector components along the transfer change from z−k to z and from y to y−k, the kinetic energy of the pair changes by k(z−y), in units of hb²/Ms. -/
theorem pair_energy_denominator_factorizes (y z k : ℝ) (hy : 0 < y) (hz : 0 < z) (hk : 0 < k) :
    (z ^ 2 + (y - k) ^ 2 - (z - k) ^ 2 - y ^ 2) / 2 = k * (z - y) := by
  ring

/-- In three dimensions the prefactor g²·(Ms/hb²)·kf⁷/(2π)⁹ of the second-order energy density, multiplied by the integration factor 16π³/3 and divided by n·εF, equals (kf·aa)²/π². -/
theorem second_order_energy_prefactor_3d (hb Ms kf aa : ℝ) (hhb : 0 < hb) (hMs : 0 < Ms) (hkf : 0 < kf) (haa : 0 < aa) :
    (4 * π * hb ^ 2 * aa / Ms) ^ 2 * (Ms / hb ^ 2) * kf ^ 7 * (16 * π ^ 3 / 3) / (2 * π) ^ 9 / (kf ^ 3 / (3 * π ^ 2) * (hb ^ 2 * kf ^ 2 / (2 * Ms))) = (kf * aa) ^ 2 / π ^ 2 := by
  field_simp
  ring

/-- For Fermi wave numbers scaled to 1+t and 1−t, the polynomial that multiplies the non-analytic logarithm in the three-dimensional second-order energy equals 8t⁴ − 8t⁶/5. -/
theorem logarithm_coefficient_in_fermi_surface_splitting (t : ℝ) (ht : 0 < t) :
    (1 + t - (1 - t)) ^ 4 * (1 + t + (1 - t)) * ((1 + t) ^ 2 + 3 * (1 + t) * (1 - t) + (1 - t) ^ 2) / 20 = 8 * t ^ 4 - 8 * t ^ 6 / 5 := by
  ring

/-- In two dimensions the first-order interaction energy per particle, gg·n·(1−m²)/4, equals γ₀·(1−m²)/2 in units of εF. -/
theorem first_order_energy_per_particle_2d (hb Ms kf gg m : ℝ) (hhb : 0 < hb) (hMs : 0 < Ms) (hkf : 0 < kf) (hgg : 0 < gg)
    (hm : 0 < m) :
    gg * (kf ^ 2 / (2 * π)) * (1 - m ^ 2) / 4 / (hb ^ 2 * kf ^ 2 / (2 * Ms)) = gg * Ms / (2 * π * hb ^ 2) * (1 - m ^ 2) / 2 := by
  field_simp
  ring

/-- In two dimensions the second-order terms with three Fermi-sea occupation factors give, apart from a common factor, (1+m)² + (1−m)² − (2m)². This sum equals 2(1−m²). -/
theorem three_occupation_terms_sum_2d (m : ℝ) (hm : 0 < m) :
    (1 + m) ^ 2 + (1 - m) ^ 2 - (2 * m) ^ 2 = 2 * (1 - m ^ 2) := by
  ring

/-- In two dimensions the coefficient of 1−m² in the second-order energy density from terms with three occupation factors, gg²·(Ms/hb²)·kf⁴·2π³/(2π)⁶, equals γ₀²/2 when divided by n·εF. -/
theorem three_occupation_prefactor_2d (hb Ms kf gg : ℝ) (hhb : 0 < hb) (hMs : 0 < Ms) (hkf : 0 < kf) (hgg : 0 < gg) :
    gg ^ 2 * (Ms / hb ^ 2) * kf ^ 4 * 2 * π ^ 3 / (2 * π) ^ 6 / (kf ^ 2 / (2 * π) * (hb ^ 2 * kf ^ 2 / (2 * Ms))) = (gg * Ms / (2 * π * hb ^ 2)) ^ 2 / 2 := by
  field_simp

/-- In two dimensions the prefactor of the second-order energy per particle from the term with two occupation factors, gg²·Ms/(2π·hb²) times n/4, equals γ₀²/2 in units of εF. -/
theorem two_occupation_prefactor_2d (hb Ms kf gg : ℝ) (hhb : 0 < hb) (hMs : 0 < Ms) (hkf : 0 < kf) (hgg : 0 < gg) :
    gg ^ 2 * Ms / (2 * π * hb ^ 2) * (kf ^ 2 / (2 * π)) / 4 / (hb ^ 2 * kf ^ 2 / (2 * Ms)) = (gg * Ms / (2 * π * hb ^ 2)) ^ 2 / 2 := by
  field_simp
  ring

end AlgebraicStepsInTheSecondOrder
